import Mathlib

/-!
# Gas flow on the upstream axis of a spherical droplet

Gas flows steadily past a rigid spherical droplet at rest. The flow is taken to be potential flow, with speed U far from the droplet, and is considered on the upstream axis. There r is the distance from the droplet's centre and b is the droplet's radius. With the velocity as the gradient of the potential, r + b³/(2r²) is the potential on this axis divided by −U, and its derivative with respect to r is the inward gas speed divided by U. The symbol xi is the distance from the droplet's surface divided by the droplet's radius, so that r = b(1 + xi) and the inward gas speed divided by U is 1 − 1/(1 + xi)³. G stands for (3 + 3xi + xi²)/(1 + xi)³.
-/

open Real

namespace GasFlowOnTheUpstreamAxis

/-- On the upstream axis, the derivative of the scaled potential r + b³/(2r²) with respect to r is the scaled inward gas speed 1 − b³/r³. -/
theorem deriv_axis_potential_eq_inward_gas_speed (r b : ℝ) (hr : 0 < r) (hb : 0 < b) :
    deriv (fun r ↦ r + b ^ 3 / (2 * r ^ 2)) r = 1 - b ^ 3 / r ^ 3 := by
  have hder : HasDerivAt (fun r ↦ r + b ^ 3 / (2 * r ^ 2)) _ r :=
    (hasDerivAt_id' _).fun_add ((hasDerivAt_const _ (b ^ 3)).fun_div (((hasDerivAt_id' _).fun_pow 2).const_mul 2) (by positivity))
  rw [hder.deriv]
  field_simp
  ring

/-- At any positive scaled distance xi from the surface, the scaled inward gas speed 1 − 1/(1 + xi)³ divided by xi equals G. -/
theorem inward_gas_speed_div_surface_distance_eq (xi G : ℝ) (hxi : 0 < xi) (eG : G = (3 + 3 * xi + xi ^ 2) / (1 + xi) ^ 3) :
    (1 - 1 / (1 + xi) ^ 3) / xi = G := by
  subst eG
  field_simp
  ring

end GasFlowOnTheUpstreamAxis
